import Mathlib

/-!
# Bilinear lattice constant of a quaternary zinc blende alloy

In a zinc blende alloy A(x)B(1−x)C(y)D(1−y), x is the fraction of cation sites carrying A and y the fraction of anion sites carrying C. The binaries AC, AD, BC and BD have the cubic lattice constants pAC, pAD, pBC and pBD. Vegard's law is assumed: the lattice constant is linear in y at x = 1, where it is aA, and at x = 0, where it is aB, and it is linear in x at every fixed y. The bilinear expression in x and y for the alloy's lattice constant is aF, and kap = pAC − pAD − pBC + pBD. The substrate is cubic with lattice constant pS. DD is the difference aA − aB written out in the binary lattice constants, and xF = (pS − y·pBC − (1−y)·pBD)/DD.
-/

open Real

namespace BilinearLatticeConstantOfAQuaternary

/-- Linear interpolation in x between the lattice constants aB at x = 0 and aA at x = 1 gives the bilinear expression aF in the four binary lattice constants. -/
theorem linear_interpolation_between_sides_eq_bilinear (x y pAC pAD pBC pBD aA aB aF : ℝ) (hx : 0 < x) (hy : 0 < y) (hpAC : 0 < pAC)
    (hpAD : 0 < pAD) (hpBC : 0 < pBC) (hpBD : 0 < pBD) (eaA : aA = y * pAC + (1 - y) * pAD)
    (eaB : aB = y * pBC + (1 - y) * pBD)
    (eaF : aF = x * y * pAC + x * (1 - y) * pAD + (1 - x) * y * pBC + (1 - x) * (1 - y) * pBD) :
    x * aA + (1 - x) * aB = aF := by
  subst eaF eaB eaA
  ring

/-- The bilinear lattice constant aF is the sum of pBD, a term proportional to x, a term proportional to y, and the product term x·y·kap. -/
theorem bilinear_lattice_constant_eq_linear_part_add_xy_term (x y pAC pAD pBC pBD aF kap : ℝ) (hx : 0 < x) (hy : 0 < y) (hpAC : 0 < pAC)
    (hpAD : 0 < pAD) (hpBC : 0 < pBC) (hpBD : 0 < pBD)
    (eaF : aF = x * y * pAC + x * (1 - y) * pAD + (1 - x) * y * pBC + (1 - x) * (1 - y) * pBD)
    (ekap : kap = pAC - pAD - pBC + pBD) :
    aF = pBD + x * (pAD - pBD) + y * (pBC - pBD) + x * y * kap := by
  subst ekap eaF
  ring

end BilinearLatticeConstantOfAQuaternary
